import Mathlib

/-!
# Elastic energy of a sphere squeezed into a hole that is too small

In a free-volume model of flow in a metallic glass, a jumping unit is squeezed into a hole slightly too small for it. The unit is treated as an elastic sphere of volume v0, and its isotropic surroundings have the same elastic moduli: shear modulus Gm, Poisson ratio pr and bulk modulus K = 2·Gm·(1 + pr)/(3·(1 − 2·pr)). Before it opens, the hole is smaller than the unit by the volume dv, with dv ≪ v0. The hole then opens by a volume w and the sphere is compressed by the remaining dv − w. The elastic energy is taken as K·(dv − w)²/(2·v0) + 2·Gm·w²/(3·v0). The theorems concern the opening w = dv·(1 + pr)/(3·(1 − pr)).
-/

open Real

namespace ElasticEnergyOfASphereSqueezed

/-- For the opening w = dv·(1 + pr)/(3·(1 − pr)), the bulk modulus times the volume lost by the sphere equals 4·Gm/3 times the volume gained by the hole. -/
theorem sphere_compression_balances_hole_opening (Gm dv pr : ℝ) (hGm : 0 < Gm) (hdv : 0 < dv) (hpr : 0 < pr) (hne : 3 * (1 - 2 * pr) ≠ 0)
    (hne1 : 3 * (1 - pr) ≠ 0) :
    2 * Gm * (1 + pr) / (3 * (1 - 2 * pr)) * (dv - dv * (1 + pr) / (3 * (1 - pr))) = 4 * Gm / 3 * dv * (1 + pr) / (3 * (1 - pr)) := by
  grind

/-- At the same opening, the energies of the compressed sphere and of its surroundings add up to 2·Gm·(1 + pr)·dv²/(9·(1 − pr)·v0). -/
theorem elastic_energy_at_balanced_opening (Gm dv v0 pr : ℝ) (hGm : 0 < Gm) (hdv : 0 < dv) (hv0 : 0 < v0) (hpr : 0 < pr)
    (hne : 3 * (1 - 2 * pr) ≠ 0) (hne1 : 3 * (1 - pr) ≠ 0) (hne2 : 9 * (1 - pr) * v0 ≠ 0) :
    2 * Gm * (1 + pr) / (3 * (1 - 2 * pr)) * (dv - dv * (1 + pr) / (3 * (1 - pr))) ^ 2 / (2 * v0) + 2 * Gm * (dv * (1 + pr) / (3 * (1 - pr))) ^ 2 / (3 * v0) = 2 * Gm * (1 + pr) * dv ^ 2 / (9 * (1 - pr) * v0) := by
  grind

end ElasticEnergyOfASphereSqueezed
